import Mathlib

/-!
# Squared electron–phonon vertex and screened interaction in a doped polar crystal, at the longitudinal frequency of the undoped crystal

A polar crystal with one undamped polar mode contains carriers of density n in a parabolic band of mass m. The undoped crystal has transverse frequency wT, longitudinal frequency wL and high-frequency dielectric constant ei. The bare interaction at wavevector q is v = e²/(ε₀q²), and p = ne²/(ε₀·ei·m) is the square of the plasma frequency.

The carrier polarisability χ₀ is taken in the random-phase approximation and in its long-wave form, which at the frequency wL is ei·p/(v·wL²). Lattice and carriers add in the dielectric function, so the screened interaction at frequency ω is v/(ei·(wL² − ω²)/(wT² − ω²) − v·χ₀). The squared electron–phonon vertex, relative to the undoped crystal, is 1/(1 − v·χ₀/ei)².
-/

open Real

namespace SquaredElectronPhononVertexAndScreened

/-- With the long-wave carrier polarisability inserted, the squared electron–phonon vertex at wL, relative to the undoped crystal, equals 1/(1 − p/wL²)², provided p ≠ wL². -/
theorem relative_squared_vertex_at_undoped_longitudinal_frequency (v ei wL p : ℝ) (hv : 0 < v) (hei : 0 < ei) (hwL : 0 < wL) (hp : 0 < p)
    (hne : (1 - v * (ei * p / (v * wL ^ 2)) / ei) ^ 2 ≠ 0) (hne1 : (1 - p / wL ^ 2) ^ 2 ≠ 0) :
    1 / (1 - v * (ei * p / (v * wL ^ 2)) / ei) ^ 2 = 1 / (1 - p / wL ^ 2) ^ 2 := by
  field_simp

/-- With the long-wave carrier polarisability inserted, the screened interaction at wL equals −v·wL²/(ei·p), provided wT and wL differ. -/
theorem screened_interaction_at_undoped_longitudinal_frequency (v ei wL wT p : ℝ) (hv : 0 < v) (hei : 0 < ei) (hwL : 0 < wL) (hwT : 0 < wT) (hp : 0 < p)
    (hne : ei * (wL ^ 2 - wL ^ 2) / (wT ^ 2 - wL ^ 2) - v * (ei * p / (v * wL ^ 2)) ≠ 0)
    (hne1 : wT ^ 2 - wL ^ 2 ≠ 0) :
    v / (ei * (wL ^ 2 - wL ^ 2) / (wT ^ 2 - wL ^ 2) - v * (ei * p / (v * wL ^ 2))) = (-v) * wL ^ 2 / (ei * p) := by
  field_simp
  ring

end SquaredElectronPhononVertexAndScreened
